import Mathlib

/-!
# Depth profile of the excess temperature in a thin silicon die over a void

A silicon die of thickness tt and constant conductivity kk is heated from above by a uniform, steady flux and cooled from below through grease, except over an insulating void. The coordinate z is the height above the bottom face; the top is at z = tt. The excess temperature θ is the temperature minus its void-free value. At a given lateral position, gg is the extra heat flux leaving the bottom face. For a thin die (small Biot number), Laplace's equation with zero slope of θ at the top gives, to leading order, the deviation of θ from its average over the thickness:

(gg·tt/kk)·[1/6 − (1 − z/tt)²/2].

The theorems take this depth profile as given and assume that tt, kk and gg are positive.
-/

open Real

namespace DepthProfileOfTheExcessTemperature

/-- For z > 0, the conductivity times the z-derivative of the depth profile, which is the extra downward heat flux, equals gg·(1 − z/tt). -/
theorem extra_downward_flux_linear_in_height (z tt kk gg : ℝ) (hz : 0 < z) (htt : 0 < tt) (hkk : 0 < kk) (hgg : 0 < gg) :
    kk * deriv (fun z ↦ gg * tt / kk * (1 / 6 - (1 - z / tt) ^ 2 / 2)) z = gg * (1 - z / tt) := by
  have hder : HasDerivAt (fun z ↦ gg * tt / kk * (1 / 6 - (1 - z / tt) ^ 2 / 2)) _ z :=
    ((((((hasDerivAt_id' _).div_const tt).const_sub 1).fun_pow 2).div_const 2).const_sub (1 / 6)).const_mul (gg * tt / kk)
  rw [hder.deriv]
  grind

/-- At the bottom face, z = 0, the depth profile equals −gg·tt/(3·kk), placing the excess temperature there below its thickness average. -/
theorem depth_profile_at_bottom_face (tt kk gg : ℝ) (htt : 0 < tt) (hkk : 0 < kk) (hgg : 0 < gg) :
    gg * tt / kk * (1 / 6 - (1 - 0 / tt) ^ 2 / 2) = (-gg) * tt / (3 * kk) := by
  ring

/-- At the top face, z = tt, the depth profile equals gg·tt/(6·kk), placing the excess temperature there above its thickness average. -/
theorem depth_profile_at_top_face (tt kk gg : ℝ) (htt : 0 < tt) (hkk : 0 < kk) (hgg : 0 < gg) :
    gg * tt / kk * (1 / 6 - (1 - tt / tt) ^ 2 / 2) = gg * tt / (6 * kk) := by
  field_simp
  ring

end DepthProfileOfTheExcessTemperature
